import Mathlib

/-!
# Run-to-run control: a variance bound and the double-EWMA controller

In run-to-run control, output = β·setting + disturbance, with constant gain β. S is the disturbance-to-output transfer function. For a stable, delayed linear loop without controller poles outside the unit circle, ln|S| averages to zero over frequencies 0 to π. Av is the mean of ln|S|² over this range's lowest fifth.

The double-EWMA controller, with model gain b, forecasts the disturbance using two exponentially weighted moving averages with weights l1, l2. In the shift variable z (here real), az, vz, F1 are the transfer functions from inferred disturbance to first average, second average and forecast. Further, gs = (β/b)(l1+l2), hs = (β/b)·l1·l2, qs = gs−hs, Es = 4−2gs+hs. The symbols y0, y1, y2 denote autocovariances at lags 0, 1, 2 of the stationary solution of x(k)+(gs−2)x(k−1)+(1−qs)x(k−2) = e(k), with e unit-variance white noise. The expressions for az, vz, F1, y0, y1, y2 are hypotheses.
-/

open Real

namespace RunToRunControlAVariance

/-- For Av > 0, the expression exp(Av)/5 + (4/5)·exp(−Av/4), which is Jensen's lower bound on the white-noise variance factor when the slow band is one fifth of the frequency range, has derivative (exp(Av) − exp(−Av/4))/5 with respect to Av. -/
theorem derivative_of_white_noise_variance_bound (Av : ℝ) (hAv : 0 < Av) :
    deriv (fun Av ↦ exp Av / 5 + 4 * exp ((-Av) / 4) / 5) Av = (exp Av - exp ((-Av) / 4)) / 5 := by
  have hder : HasDerivAt (fun Av ↦ exp Av / 5 + 4 * exp ((-Av) / 4) / 5) _ Av :=
    ((hasDerivAt_id' _).exp.div_const 5).fun_add ((((hasDerivAt_id' _).fun_neg.div_const 4).exp.const_mul 4).div_const 5)
  rw [hder.deriv]
  ring

/-- For positive z and weights and nonzero denominators, the forecast filter F1 = (az + vz)/z of the two averages gives F1/(1 − F1) = ((l1 + l2)(z − 1) + l1·l2)/(z − 1)². This ratio is b times the controller transfer function. -/
theorem double_ewma_controller_transfer_function (z l1 l2 az vz F1 : ℝ) (hz : 0 < z) (hl1 : 0 < l1) (hl2 : 0 < l2) (hne : z - 1 + l1 ≠ 0)
    (hne1 : z - 1 + l2 ≠ 0) (hne2 : 1 - F1 ≠ 0) (hne3 : (z - 1) ^ 2 ≠ 0)
    (eaz : az = l1 * z / (z - 1 + l1)) (evz : vz = l2 * z * (1 - az / z) / (z - 1 + l2))
    (eF1 : F1 = (az + vz) / z) :
    F1 / (1 - F1) = ((l1 + l2) * (z - 1) + l1 * l2) / (z - 1) ^ 2 := by
  subst eF1 evz eaz
  field_simp
  ring

/-- The closed forms of the autocovariances satisfy the Yule–Walker equation at lag 0: y0 + (gs − 2)·y1 + (1 − qs)·y2 = 1. -/
theorem autocovariances_satisfy_lag_zero_yule_walker_equation (gs hs qs Es y0 y1 y2 : ℝ) (hgs : 0 < gs) (hhs : 0 < hs) (hne : qs * hs * Es ≠ 0)
    (eqs : qs = gs - hs) (eEs : Es = 4 - 2 * gs + hs) (ey0 : y0 = (2 - qs) / (qs * hs * Es))
    (ey1 : y1 = (2 - gs) / (qs * hs * Es))
    (ey2 : y2 = ((2 - gs) ^ 2 - (1 - qs) * (2 - qs)) / (qs * hs * Es)) :
    y0 + (gs - 2) * y1 + (1 - qs) * y2 = 1 := by
  subst ey2 ey1 ey0 eEs eqs
  grind

/-- With the closed forms of the autocovariances, 6·y0 − 8·y1 + 2·y2 equals 2(2gs − hs)/(qs·Es). This combination is the variance of the second difference of x, the factor by which the double-EWMA loop multiplies the variance of a white disturbance. -/
theorem white_noise_variance_factor_closed_form (gs hs Es qs y0 y1 y2 : ℝ) (hgs : 0 < gs) (hhs : 0 < hs) (hne : qs * hs * Es ≠ 0)
    (hne1 : qs * Es ≠ 0) (eEs : Es = 4 - 2 * gs + hs) (eqs : qs = gs - hs)
    (ey0 : y0 = (2 - qs) / (qs * hs * Es)) (ey1 : y1 = (2 - gs) / (qs * hs * Es))
    (ey2 : y2 = ((2 - gs) ^ 2 - (1 - qs) * (2 - qs)) / (qs * hs * Es)) :
    6 * y0 - 8 * y1 + 2 * y2 = 2 * (2 * gs - hs) / (qs * Es) := by
  subst ey2 ey1 ey0 eqs eEs
  field_simp
  ring

/-- With the closed forms of the autocovariances, 2(y0 − y1) equals 2/(qs·Es). This combination is the variance of the first difference of x, the output variance of the double-EWMA loop per unit step variance of a random-walk disturbance. -/
theorem random_walk_variance_factor_closed_form (gs hs Es qs y0 y1 : ℝ) (hgs : 0 < gs) (hhs : 0 < hs) (hne : qs * hs * Es ≠ 0)
    (hne1 : qs * Es ≠ 0) (eEs : Es = 4 - 2 * gs + hs) (eqs : qs = gs - hs)
    (ey0 : y0 = (2 - qs) / (qs * hs * Es)) (ey1 : y1 = (2 - gs) / (qs * hs * Es)) :
    2 * (y0 - y1) = 2 / (qs * Es) := by
  subst ey1 ey0 eqs eEs
  field_simp
  ring

end RunToRunControlAVariance
